import Mathlib

/-!
# Film growth from a precursor gas: sticking coefficient and apparent activation energy

A film grows from a precursor gas of temperature T and partial pressure P. Arriving and returning molecules of mass m are Maxwellian at T, and s is the fraction of arrivals that react. The coefficient sapp is the one inferred from a growth rate when the arriving flux is taken as P/√(2πmkT), its small-s limit; it equals s/(1 − s/2).

For the temperature dependence, the small-s growth law is used with s proportional to exp(−b·Ea), where b = 1/(kT), k is the Boltzmann constant and Ea is the constant activation energy of the reaction probability. Up to constant factors, the growth rate is then √b·exp(−b·Ea) at fixed pressure and exp(−b·Ea)/√b at fixed gas density. The apparent activation energy of growth is minus the derivative of the logarithm of the growth rate with respect to b.
-/

open Real

namespace FilmGrowthFromAPrecursorGas

/-- If the apparent sticking coefficient is sapp = s/(1 − s/2), then the reactive sticking coefficient s is recovered as sapp/(1 + sapp/2). -/
theorem reactive_sticking_coefficient_from_apparent (s sapp : ℝ) (hs : 0 < s) (hne : 1 - s / 2 ≠ 0) (hne1 : 1 + sapp / 2 ≠ 0)
    (esapp : sapp = s / (1 - s / 2)) :
    sapp / (1 + sapp / 2) = s := by
  subst esapp
  grind

/-- For a growth rate that varies as √b·exp(−b·Ea), as at fixed partial pressure, the apparent activation energy is Ea − 1/(2b), which is Ea − kT/2. -/
theorem apparent_activation_energy_at_fixed_pressure (Ea b : ℝ) (hEa : 0 < Ea) (hb : 0 < b) :
    -deriv (fun b ↦ log (√b * exp ((-b) * Ea))) b = Ea - 1 / (2 * b) := by
  have hder : HasDerivAt (fun b ↦ log (√b * exp ((-b) * Ea))) _ b :=
    (((hasDerivAt_id' _).sqrt (by positivity)).fun_mul ((hasDerivAt_id' _).fun_neg.mul_const Ea).exp).log (by positivity)
  rw [hder.deriv]
  field_simp
  rw [Real.sq_sqrt (by positivity)]
  ring

/-- For a growth rate that varies as exp(−b·Ea)/√b, as at fixed gas density, the apparent activation energy is Ea + 1/(2b), which is Ea + kT/2. -/
theorem apparent_activation_energy_at_fixed_density (Ea b : ℝ) (hEa : 0 < Ea) (hb : 0 < b) :
    -deriv (fun b ↦ log (exp ((-b) * Ea) / √b)) b = Ea + 1 / (2 * b) := by
  have hder : HasDerivAt (fun b ↦ log (exp ((-b) * Ea) / √b)) _ b :=
    (((hasDerivAt_id' _).fun_neg.mul_const Ea).exp.fun_div ((hasDerivAt_id' _).sqrt (by positivity)) (by positivity)).log (by positivity)
  rw [hder.deriv]
  field_simp
  rw [Real.sq_sqrt (by positivity)]
  ring

end FilmGrowthFromAPrecursorGas
